import Mathlib

/-!
# Oxygen weight and high-spin ratio of Co³⁺ in an oxygen octahedron

A Co³⁺ ion (3d⁶) sits in a regular oxygen octahedron. In each channel (e_g or t₂g), a d orbital at energy zero couples with strength V > 0 to one combination of oxygen p orbitals at energy −Dl, with Dl > 0. The antibonding level lies at S = (R − Dl)/2, where R = √(Dl² + 4V²), and its oxygen weight is S/R.

The covalent splitting g is S(e_g) − S(t₂g). Each pair of parallel spins among the six antibonding electrons contributes an exchange energy −a1, so the high-spin quintet (degeneracy 15) lies 2g − 4·a1 above the low-spin singlet. In a two-level model of independent octahedra, the high-spin fraction x obeys x/(1 − x) = 15·exp(−(2g − 4·a1)/th), where th is the thermal energy k_BT. The quantities g, a1 and th are taken positive.
-/

open Real

namespace OxygenWeightAndHighSpinRatio

/-- The oxygen weight S/R of the antibonding state equals (1 − Dl/R)/2, where R = √(Dl² + 4V²). -/
theorem antibonding_oxygen_weight_closed_form (V Dl : ℝ) (hV : 0 < V) (hDl : 0 < Dl) :
    (√(Dl ^ 2 + 4 * V ^ 2) - Dl) / 2 / √(Dl ^ 2 + 4 * V ^ 2) = (1 - Dl / √(Dl ^ 2 + 4 * V ^ 2)) / 2 := by
  field_simp

/-- At fixed exchange energy and temperature, the derivative of the logarithm of the high-spin to low-spin population ratio with respect to the splitting g is −2/th, that is, −2/(k_BT). -/
theorem deriv_log_high_to_low_spin_ratio_wrt_splitting (a1 g th : ℝ) (ha1 : 0 < a1) (hg : 0 < g) (hth : 0 < th) :
    deriv (fun g ↦ log (15 * exp ((-(2 * g - 4 * a1)) / th))) g = (-2) / th := by
  have hder : HasDerivAt (fun g ↦ log (15 * exp ((-(2 * g - 4 * a1)) / th))) _ g :=
    (((((hasDerivAt_id' _).const_mul 2).sub_const (4 * a1)).fun_neg.div_const th).exp.const_mul 15).log (by positivity)
  rw [hder.deriv]
  field_simp

end OxygenWeightAndHighSpinRatio
